import Mathlib

/-!
# Stress in a strained film and the energy barrier of a dislocation half-loop

An isotropic, linear elastic film with a free surface is strained by e0 along both in-plane axes. Its shear modulus is m, its Poisson ratio v, its Lamé constant lam, and ezz is the strain normal to the surface.

A semicircular dislocation half-loop of radius R grows from the surface on an inclined glide plane. Its energy is taken as K·R·ln(al·R/b) − (π/2)·ts·b·R². Here b is the length of the Burgers vector, ts the resolved shear stress, K = m·b²·(2 − v)/(8·(1 − v)) the line-energy coefficient, and al the dimensionless constant in the logarithm, which includes the core and the surface step.

The critical radius rs is where this energy has its maximum, the barrier, and L = ln(al·rs/b). In terms of L, the barrier is K·b/(2·al) times exp L·(L − 1).
-/

open Real

namespace StressInAStrainedFilmAnd

/-- With the normal strain ezz = −2v/(1 − v)·e0, the stress normal to the film surface is zero. -/
theorem normal_stress_eq_zero (m e0 v ezz lam : ℝ) (hm : 0 < m) (he0 : 0 < e0) (hv : 0 < v) (hne : 1 - v ≠ 0)
    (hne1 : 1 - 2 * v ≠ 0) (eezz : ezz = (-2) * v / (1 - v) * e0)
    (elam : lam = 2 * m * v / (1 - 2 * v)) :
    lam * (2 * e0 + ezz) + 2 * m * ezz = 0 := by
  subst elam eezz
  field_simp
  ring

/-- With the same normal strain, the in-plane stress of the film is 2m(1 + v)/(1 − v) times the in-plane strain e0. -/
theorem in_plane_stress_eq (m e0 v ezz lam : ℝ) (hm : 0 < m) (he0 : 0 < e0) (hv : 0 < v) (hne : 1 - v ≠ 0)
    (hne1 : 1 - 2 * v ≠ 0) (eezz : ezz = (-2) * v / (1 - v) * e0)
    (elam : lam = 2 * m * v / (1 - 2 * v)) :
    lam * (2 * e0 + ezz) + 2 * m * e0 = 2 * m * (1 + v) / (1 - v) * e0 := by
  subst elam eezz
  field_simp
  ring

/-- With the critical radius and the resolved shear stress both expressed through L, the barrier K·rs/2·(L − 1) equals K²(L² − 1)/(2π·ts·b). -/
theorem barrier_in_terms_of_shear_stress (K al b L rs ts : ℝ) (hK : 0 < K) (hal : 0 < al) (hb : 0 < b) (hL : 0 < L)
    (ers : rs = b * exp L / al) (ets : ts = al * K * (L + 1) * exp (-L) / (π * b ^ 2)) :
    K * rs / 2 * (L - 1) = K ^ 2 * (L ^ 2 - 1) / (2 * π * ts * b) := by
  subst ets ers
  simp only [Real.exp_add, Real.exp_sub, Real.exp_neg]
  field_simp
  ring

/-- The logarithmic derivative of the barrier with respect to L, divided by that of the resolved shear stress, is −(L + 1)/(L − 1) at fixed K, al and b. -/
theorem barrier_stress_exponent (K al b L ts : ℝ) (hK : 0 < K) (hal : 0 < al) (hb : 0 < b) (hL : 0 < L)
    (hne : deriv (fun L ↦ al * K * (L + 1) * exp (-L) / (π * b ^ 2)) L / ts ≠ 0)
    (hne1 : exp L * (L - 1) ≠ 0) (hne2 : L - 1 ≠ 0)
    (ets : ts = al * K * (L + 1) * exp (-L) / (π * b ^ 2)) :
    deriv (fun L ↦ exp L * (L - 1)) L / (exp L * (L - 1)) / (deriv (fun L ↦ al * K * (L + 1) * exp (-L) / (π * b ^ 2)) L / ts) = (-(L + 1)) / (L - 1) := by
  subst ets
  have hder1 : HasDerivAt (fun L ↦ exp L * (L - 1)) _ L :=
    (hasDerivAt_id' _).exp.fun_mul ((hasDerivAt_id' _).sub_const 1)
  have hder2 : HasDerivAt (fun L ↦ al * K * (L + 1) * exp (-L) / (π * b ^ 2)) _ L :=
    ((((hasDerivAt_id' _).add_const 1).const_mul (al * K)).fun_mul (hasDerivAt_id' _).fun_neg.exp).div_const (π * b ^ 2)
  rw [hder1.deriv, hder2.deriv]
  grind

end StressInAStrainedFilmAnd
